import Mathlib

/-!
# Hydrostatic response of a piezoelectric with a passive phase: series layers and pillars

A linear piezoelectric (index 1), poled along axis 3, is combined with a passive phase (index 2). Here d_h = d₃₃ + 2d₃₁, ε is the permittivity along axis 3 at constant stress, and s is the compliance at constant field.

Series layers: tt = t₂/t₁ is the thickness ratio, rr = ε₁/ε₂ and xx = tt·ε₁/ε₂. With a = s₁₁ + s₁₂ and b = a + s₁₃, aa = a₁/a₂, bb = 2d₃₁(b₂ − b₁)/(d_h·a₂) and kk = 2d₃₁²/(ε₁·a₂), using the piezoelectric's d₃₁ and d_h. Only positive bb is covered.

Pillars along axis 3 in an isotropic matrix, with equal axial strain and equal lateral stresses: v is the pillars' volume fraction, sg their s₃₃ over the matrix's, pr the matrix's Poisson ratio, qq = d₃₁/d₃₃ and m1 = s₁₃/s₃₃ of the pillars. Only positive qq and m1 are covered.
-/

open Real

namespace HydrostaticResponseOfAPiezoelectricWith

/-- For a passive layer that slides on the piezoelectric, the composite's figure of merit d_h²/ε, relative to that of the piezoelectric alone, has the derivative −(1 + rr) with respect to tt at tt = 0. -/
theorem sliding_layer_figure_of_merit_initial_slope (rr : ℝ) (hrr : 0 < rr) (hne : (1 + 0) * (1 + rr * 0) ≠ 0) :
    deriv (fun tt ↦ 1 / ((1 + tt) * (1 + rr * tt))) 0 = -(1 + rr) := by
  have hder : HasDerivAt (fun tt ↦ 1 / ((1 + tt) * (1 + rr * tt))) _ 0 :=
    (hasDerivAt_const _ 1).fun_div (((hasDerivAt_id' _).const_add 1).fun_mul (((hasDerivAt_id' _).const_mul rr).const_add 1)) (by positivity)
  rw [hder.deriv]
  ring

/-- For a bonded passive layer, the derivative of the composite's d_h with respect to tt at fixed xx, divided by d_h itself, equals bb + xx·kk/(1 + xx) at tt = 0. -/
theorem bonded_layer_charge_coefficient_relative_slope (xx aa bb kk : ℝ) (hxx : 0 < xx) (haa : 0 < aa) (hbb : 0 < bb) (hkk : 0 < kk)
    (hne : 1 + xx * (1 - kk * 0 / (1 + aa * 0)) ≠ 0) (hne1 : 1 + aa * 0 ≠ 0) :
    deriv (fun tt ↦ (1 + bb * tt / (1 + aa * tt)) / (1 + xx * (1 - kk * tt / (1 + aa * tt)))) 0 * (1 + xx) = bb + xx * kk / (1 + xx) := by
  have hder : HasDerivAt (fun tt ↦ (1 + bb * tt / (1 + aa * tt)) / (1 + xx * (1 - kk * tt / (1 + aa * tt)))) _ 0 :=
    ((((hasDerivAt_id' _).const_mul bb).fun_div (((hasDerivAt_id' _).const_mul aa).const_add 1) (by positivity)).const_add 1).fun_div ((((((hasDerivAt_id' _).const_mul kk).fun_div (((hasDerivAt_id' _).const_mul aa).const_add 1) (by positivity)).const_sub 1).const_mul xx).const_add 1) (by positivity)
  rw [hder.deriv]
  grind

/-- At sg = 0, the composite's d_h divided by the pillars' d₃₃ is v(1 + 2qq) + (1 − v)(1 − 2pr). -/
theorem pillar_charge_coefficient_at_zero_compliance_ratio (v pr qq m1 : ℝ) (hv : 0 < v) (hpr : 0 < pr) (hqq : 0 < qq) (hm1 : 0 < m1)
    (hne : v + (1 - v) * 0 ≠ 0) :
    v / (v + (1 - v) * 0) + 2 * (v * qq - v * (1 - v) * (pr + m1 * 0) / (v + (1 - v) * 0)) = v * (1 + 2 * qq) + (1 - v) * (1 - 2 * pr) := by
  field_simp
  ring

/-- The composite's d_h divided by the pillars' d₃₃ has the derivative −(1 − v)[(1 − 2pr(1 − v))/v + 2m1] with respect to sg at sg = 0. -/
theorem pillar_charge_coefficient_slope_in_compliance_ratio (v pr qq m1 : ℝ) (hv : 0 < v) (hpr : 0 < pr) (hqq : 0 < qq) (hm1 : 0 < m1)
    (hne : v + (1 - v) * 0 ≠ 0) :
    deriv (fun sg ↦ v / (v + (1 - v) * sg) + 2 * (v * qq - v * (1 - v) * (pr + m1 * sg) / (v + (1 - v) * sg))) 0 = (-(1 - v)) * ((1 - 2 * pr * (1 - v)) / v + 2 * m1) := by
  have hder : HasDerivAt (fun sg ↦ v / (v + (1 - v) * sg) + 2 * (v * qq - v * (1 - v) * (pr + m1 * sg) / (v + (1 - v) * sg))) _ 0 :=
    ((hasDerivAt_const _ v).fun_div (((hasDerivAt_id' _).const_mul (1 - v)).const_add v) (by positivity)).fun_add (((((((hasDerivAt_id' _).const_mul m1).const_add pr).const_mul (v * (1 - v))).fun_div (((hasDerivAt_id' _).const_mul (1 - v)).const_add v) (by positivity)).const_sub (v * qq)).const_mul 2)
  rw [hder.deriv]
  grind

end HydrostaticResponseOfAPiezoelectricWith
